import Mathlib

/-!
# Boron–oxygen degradation and regeneration with carrier feedback

Boron–oxygen defects in illuminated silicon pass from the annealed to the degraded state at rate a1, back at rate b1, and from the degraded to a stable regenerated state at rate z/(1 + k·y). Here y is the degraded fraction, and the feedback strength k is the background carrier lifetime divided by the lifetime due to fully degraded defects. Regeneration is assumed proportional to the excess carrier density, which degraded defects reduce; z is its rate without feedback.

For k = 0, the slow and fast decay rates sL and fL are the roots of the characteristic polynomial λ² − (a1+b1+z)λ + a1·z.

In the slow-regeneration limit z/(a1+b1) → 0, recovery starts from y = pp = a1/(a1+b1). The scaled time z·t at which the degraded fraction reaches y is then (log(pp/y) + k(pp−y))/pp; this recovery law is taken as given.
-/

open Real

namespace BoronOxygenDegradationAndRegenerationWith

/-- At λ = a1, the degradation rate, the characteristic polynomial of the constant-rate equations equals −a1·b1. -/
theorem characteristic_polynomial_at_degradation_rate (z a1 b1 : ℝ) (hz : 0 < z) (ha1 : 0 < a1) (hb1 : 0 < b1) :
    a1 ^ 2 - (a1 + b1 + z) * a1 + a1 * z = (-a1) * b1 := by
  ring

/-- The derivative of the regeneration term −z·y/(1 + k·y) with respect to the feedback strength k, at k = 0 and fixed degraded fraction y, is z·y². -/
theorem regeneration_term_first_order_in_feedback (y z : ℝ) (hy : 0 < y) (hz : 0 < z) (hne : 1 + 0 * y ≠ 0) :
    deriv (fun k ↦ (-z) * y / (1 + k * y)) 0 = z * y ^ 2 := by
  have hder : HasDerivAt (fun k ↦ (-z) * y / (1 + k * y)) _ 0 :=
    (hasDerivAt_const _ ((-z) * y)).fun_div (((hasDerivAt_id' _).mul_const y).const_add 1) (by positivity)
  rw [hder.deriv]
  ring

/-- The sum 1/sL − 2/fL + 1/(2fL − sL), a factor in the first-order correction to the late-time amplitude of the degraded fraction, equals 2(fL − sL)²/(fL·sL·(2fL − sL)). -/
theorem tail_amplitude_factor_closed_form (sL fL : ℝ) (hsL : 0 < sL) (hfL : 0 < fL) (hne : 2 * fL - sL ≠ 0)
    (hne1 : fL * sL * (2 * fL - sL) ≠ 0) :
    1 / sL - 2 / fL + 1 / (2 * fL - sL) = 2 * (fL - sL) ^ 2 / (fL * sL * (2 * fL - sL)) := by
  field_simp
  ring

/-- The scaled time z·t given by the slow-regeneration recovery law has derivative −(1 + k·y)/(pp·y) with respect to the degraded fraction y. -/
theorem scaled_recovery_time_derivative (y k pp : ℝ) (hy : 0 < y) (hk : 0 < k) (hpp : 0 < pp) :
    deriv (fun y ↦ (log (pp / y) + k * (pp - y)) / pp) y = (-(1 + k * y)) / (pp * y) := by
  have hder : HasDerivAt (fun y ↦ (log (pp / y) + k * (pp - y)) / pp) _ y :=
    ((((hasDerivAt_const _ pp).fun_div (hasDerivAt_id' _) (by positivity)).log (by positivity)).fun_add (((hasDerivAt_id' _).const_sub pp).const_mul k)).div_const pp
  rw [hder.deriv]
  field_simp
  ring

/-- At y = pp/2, the slow-regeneration recovery law gives the scaled time log 2/pp + k/2, which is linear in the feedback strength k. -/
theorem scaled_half_recovery_time_linear_in_feedback (k pp : ℝ) (hk : 0 < k) (hpp : 0 < pp) :
    (log (pp / (pp / 2)) + k * (pp - pp / 2)) / pp = log 2 / pp + k / 2 := by
  field_simp
  ring

/-- For the slow-regeneration recovery law, the scaled instantaneous decay time −y·d(z·t)/dy equals (1 + k·y)/pp. -/
theorem scaled_decay_time_linear_in_degraded_fraction (y k pp : ℝ) (hy : 0 < y) (hk : 0 < k) (hpp : 0 < pp) :
    (-y) * deriv (fun y ↦ (log (pp / y) + k * (pp - y)) / pp) y = (1 + k * y) / pp := by
  have hder : HasDerivAt (fun y ↦ (log (pp / y) + k * (pp - y)) / pp) _ y :=
    ((((hasDerivAt_const _ pp).fun_div (hasDerivAt_id' _) (by positivity)).log (by positivity)).fun_add (((hasDerivAt_id' _).const_sub pp).const_mul k)).div_const pp
  rw [hder.deriv]
  field_simp
  ring

end BoronOxygenDegradationAndRegenerationWith
